import Mathlib

/-!
# Electron barrier on germanium and the interface-state density that gives a target barrier

A metal faces n-type germanium across a charge-free insulating gap of thickness δ and permittivity ε. Interface states, of constant density sD per area and energy, fill up to the metal's Fermi level, assumed to lie within their band. The germanium has no space charge. The barrier is the surface conduction-band edge's height above the Fermi level. sa is the unpinned barrier (work function minus electron affinity), sb the fully pinned barrier (conduction-band edge minus neutrality level), st the target barrier, and sD0 = ε/(q²δ), with q the elementary charge. Transferring sn electrons per area to the states gives the barrier sa + sn/sD0 and the energy per area −(sb − sa)·sn + sn²(1/sD + 1/sD0)/2. The equilibrium transfer is n* = (sb − sa)·sD·sD0/(sD + sD0). The theorems take sa, sb, sD, sD0 and st to be positive.
-/

open Real

namespace ElectronBarrierOnGermaniumAndThe

/-- At sn = n*, the derivative with respect to sn of the filling and gap-field energy, sn²(1/sD + 1/sD0)/2, equals sb − sa, the difference between the pinned and unpinned barriers. -/
theorem quadratic_energy_slope_at_equilibrium_transfer (sa sb sD sD0 : ℝ) (hsa : 0 < sa) (hsb : 0 < sb) (hsD : 0 < sD) (hsD0 : 0 < sD0) :
    deriv (fun sn ↦ sn ^ 2 * (1 / sD + 1 / sD0) / 2) ((sb - sa) * sD * sD0 / (sD + sD0)) = sb - sa := by
  have hder : HasDerivAt (fun sn ↦ sn ^ 2 * (1 / sD + 1 / sD0) / 2) _ ((sb - sa) * sD * sD0 / (sD + sD0)) :=
    (((hasDerivAt_id' _).fun_pow 2).mul_const (1 / sD + 1 / sD0)).div_const 2
  rw [hder.deriv]
  grind

/-- The barrier at the equilibrium transfer, sa + n*/sD0, equals the mean of the unpinned barrier sa and the pinned barrier sb with weights sD0 and sD. -/
theorem barrier_is_weighted_mean_of_unpinned_and_pinned (sa sb sD sD0 : ℝ) (hsa : 0 < sa) (hsb : 0 < sb) (hsD : 0 < sD) (hsD0 : 0 < sD0) :
    sa + (sb - sa) * sD * sD0 / (sD + sD0) / sD0 = (sD0 * sa + sD * sb) / (sD0 + sD) := by
  field_simp
  ring

/-- The derivative of the equilibrium barrier with respect to the unpinned barrier sa is the slope S = 1/(1 + sD/sD0). -/
theorem barrier_slope_against_unpinned_barrier (sa sb sD sD0 : ℝ) (hsa : 0 < sa) (hsb : 0 < sb) (hsD : 0 < sD) (hsD0 : 0 < sD0) :
    deriv (fun sa ↦ (sD0 * sa + sD * sb) / (sD0 + sD)) sa = 1 / (1 + sD / sD0) := by
  have hder : HasDerivAt (fun sa ↦ (sD0 * sa + sD * sb) / (sD0 + sD)) _ sa :=
    (((hasDerivAt_id' _).const_mul sD0).add_const (sD * sb)).div_const (sD0 + sD)
  rw [hder.deriv]
  field_simp

/-- The pinned barrier sb minus the equilibrium barrier equals n*/sD, the height above the neutrality level to which the transferred electrons fill the interface states. -/
theorem pinned_barrier_minus_barrier_eq_filling_height (sa sb sD sD0 : ℝ) (hsa : 0 < sa) (hsb : 0 < sb) (hsD : 0 < sD) (hsD0 : 0 < sD0) :
    sb - (sD0 * sa + sD * sb) / (sD0 + sD) = (sb - sa) * sD * sD0 / (sD + sD0) / sD := by
  field_simp
  ring

/-- The derivative of the equilibrium barrier with respect to the interface-state density sD is (sb − sa)·sD0/(sD0 + sD)². -/
theorem barrier_derivative_with_respect_to_state_density (sa sb sD sD0 : ℝ) (hsa : 0 < sa) (hsb : 0 < sb) (hsD : 0 < sD) (hsD0 : 0 < sD0) :
    deriv (fun sD ↦ (sD0 * sa + sD * sb) / (sD0 + sD)) sD = (sb - sa) * sD0 / (sD0 + sD) ^ 2 := by
  have hder : HasDerivAt (fun sD ↦ (sD0 * sa + sD * sb) / (sD0 + sD)) _ sD :=
    (((hasDerivAt_id' _).mul_const sb).const_add (sD0 * sa)).fun_div ((hasDerivAt_id' _).const_add sD0) (by positivity)
  rw [hder.deriv]
  ring

/-- At the interface-state density sD0·(st − sa)/(sb − st), the equilibrium barrier equals the target st, provided the denominators are nonzero. -/
theorem barrier_eq_target_at_threshold_density (sa sb sD0 st : ℝ) (hsa : 0 < sa) (hsb : 0 < sb) (hsD0 : 0 < sD0) (hst : 0 < st)
    (hne : sD0 + sD0 * (st - sa) / (sb - st) ≠ 0) (hne1 : sb - st ≠ 0) :
    (sD0 * sa + sD0 * (st - sa) / (sb - st) * sb) / (sD0 + sD0 * (st - sa) / (sb - st)) = st := by
  grind

/-- At the interface-state density sD = sD0·(st − sa)/(sb − st), the slope S = sD0/(sD0 + sD) equals (sb − st)/(sb − sa), provided the denominators are nonzero. -/
theorem barrier_slope_at_threshold_density (sa sb sD0 st : ℝ) (hsa : 0 < sa) (hsb : 0 < sb) (hsD0 : 0 < sD0) (hst : 0 < st)
    (hne : sD0 + sD0 * (st - sa) / (sb - st) ≠ 0) (hne1 : sb - st ≠ 0) (hne2 : sb - sa ≠ 0) :
    sD0 / (sD0 + sD0 * (st - sa) / (sb - st)) = (sb - st) / (sb - sa) := by
  grind

end ElectronBarrierOnGermaniumAndThe
